import Mathlib

/-!
# Rotation coupling and scale-factor sensitivity of a force-to-rebalance gyroscope

A vibratory gyroscope turns at the rate W about a fixed axis. In the point-mass model, a mass m has coordinates x and y along perpendicular axes that rotate with the device and form a right-handed set with the rotation axis; vx and vy are its velocity components relative to these axes.

For the tuning fork, m is the modal mass of the sense mode. The drive and sense modes share the angular frequency w, and the drive displacement has amplitude X. At constant rate, the Coriolis force on the sense mode is −2·m·k·W times the drive velocity, with coupling coefficient k. The sense mode has quality factor Q and viscous damping coefficient m·w/Q. A feedback force equal to −b times the sense velocity opposes its motion. The scale factor Sb is the amplitude of this force per unit constant rotation rate.
-/

open Real

namespace RotationCouplingAndScaleFactorSensitivity

/-- The derivative of the point mass's kinetic energy with respect to the rotation rate, taken at zero rate with x, y, vx and vy fixed, is m·(x·vy − y·vx). -/
theorem deriv_kinetic_energy_at_zero_rotation_rate (m x y vx vy : ℝ) (hm : 0 < m) :
    deriv (fun W ↦ m / 2 * ((vx - W * y) ^ 2 + (vy + W * x) ^ 2)) 0 = m * (x * vy - y * vx) := by
  have hder : HasDerivAt (fun W ↦ m / 2 * ((vx - W * y) ^ 2 + (vy + W * x) ^ 2)) _ 0 :=
    (((((hasDerivAt_id' _).mul_const y).const_sub vx).fun_pow 2).fun_add ((((hasDerivAt_id' _).mul_const x).const_add vy).fun_pow 2)).const_mul (m / 2)
  rw [hder.deriv]
  ring

/-- The relative sensitivity of the scale factor to the quality factor, (Q/Sb)·∂Sb/∂Q with b and the other parameters fixed, equals 1/(1 + b·Q/(m·w)). -/
theorem scale_factor_relative_sensitivity_to_quality_factor (m k w X Q b Sb : ℝ) (hm : 0 < m) (hk : 0 < k) (hw : 0 < w) (hX : 0 < X) (hQ : 0 < Q)
    (hb : 0 < b) (eSb : Sb = 2 * m * k * w * X * b / (b + m * w / Q)) :
    Q * deriv (fun Q ↦ 2 * m * k * w * X * b / (b + m * w / Q)) Q / Sb = 1 / (1 + b * Q / (m * w)) := by
  subst eSb
  have hder : HasDerivAt (fun Q ↦ 2 * m * k * w * X * b / (b + m * w / Q)) _ Q :=
    (hasDerivAt_const _ (2 * m * k * w * X * b)).fun_div (((hasDerivAt_const _ (m * w)).fun_div (hasDerivAt_id' _) (by positivity)).const_add b) (by positivity)
  rw [hder.deriv]
  field_simp
  ring

end RotationCouplingAndScaleFactorSensitivity
